import Mathlib

/-!
# Charging a capacitor through a resistor with a linear voltage ramp

A capacitor of constant capacitance C, uncharged at time zero, is charged through a constant resistance. The supply voltage rises linearly from zero to V during the ramp time T and is then held at V. The time constant tau is the product of the resistance and C. The time since the start of the ramp is t, and iramp is the current into the capacitor at time t during the ramp. In the frequency description of the current, w is the angular frequency. The squared magnitude of the current's Fourier transform is 2C²V²/T² · (1 − cos(wT)) / (w²(1 + w²tau²)).
-/

open Real

namespace ChargingACapacitorThroughAResistor

/-- The current (CV/T)(1 − exp(−t/tau)) satisfies the circuit equation of the ramp: tau times its time derivative, plus the current itself, equals CV/T. -/
theorem ramp_current_satisfies_circuit_equation (t T tau C V iramp : ℝ) (ht : 0 < t) (hT : 0 < T) (htau : 0 < tau) (hC : 0 < C)
    (hV : 0 < V) (eiramp : iramp = C * V / T * (1 - exp ((-t) / tau))) :
    tau * deriv (fun t ↦ C * V / T * (1 - exp ((-t) / tau))) t + iramp = C * V / T := by
  subst eiramp
  have hder : HasDerivAt (fun t ↦ C * V / T * (1 - exp ((-t) / tau))) _ t :=
    (((hasDerivAt_id' _).fun_neg.div_const tau).exp.const_sub 1).const_mul (C * V / T)
  rw [hder.deriv]
  field_simp
  ring

/-- The factor 1/(w²(1 + w²tau²)) in the spectrum of the current splits into 1/w² minus tau²/(1 + w²tau²). -/
theorem current_spectrum_factor_partial_fractions (tau w : ℝ) (htau : 0 < tau) (hw : 0 < w) :
    1 / (w ^ 2 * (1 + w ^ 2 * tau ^ 2)) = 1 / w ^ 2 - tau ^ 2 / (1 + w ^ 2 * tau ^ 2) := by
  field_simp
  ring

end ChargingACapacitorThroughAResistor
